import Mathlib

/-!
# Locating an unsubstituted atom: product of inertia and centripetal torques

In the principal frame of a rigid molecule of point masses, the first moments and products of inertia vanish. This locates an atom k for which no isotopic substitution is available. Take three atoms a, b, k with positive masses ma, mb, mk; a and b have x coordinates xa, xb and z coordinates za, zb. The first-moment conditions give k the coordinates xks = −(ma·xa + mb·xb)/mk and zks = −(ma·za + mb·zb)/mk. Gs is the product of inertia Σ mᵢxᵢzᵢ with these inserted.

The product conditions also express the balance of torques in steady rotation. There, an atom of mass m at (x, y, z) circles an axis at distance ρ with angular velocity om, under a centripetal force of magnitude m·om²·ρ. The variable t is the angle of a virtual rotation of the atom about another axis. Torques refer to the origin.
-/

open Real

namespace LocatingAnUnsubstitutedAtomProductOf

/-- With atom k placed by the first-moment conditions, the product of inertia Gs equals ma·xa·(za − zks) + mb·xb·(zb − zks), in which the z coordinates of a and b are measured from atom k. -/
theorem product_of_inertia_eq_sum_with_lever_arms (xa xb za zb ma mb mk Gs zks : ℝ) (hma : 0 < ma) (hmb : 0 < mb) (hmk : 0 < mk)
    (eGs : Gs = ma * xa * za + mb * xb * zb + (ma * xa + mb * xb) * (ma * za + mb * zb) / mk)
    (ezks : zks = (-(ma * za + mb * zb)) / mk) :
    Gs = ma * xa * (za - zks) + mb * xb * (zb - zks) := by
  subst ezks eGs
  ring

/-- For steady rotation about z, turn the atom by an angle t about y. The derivative of −om²·m·ρ²/2 with respect to t at t = 0, with ρ the distance from the z axis, is −m·om²·z·x, the y component of the torque of the centripetal force. -/
theorem virtual_turn_about_y_gives_centripetal_torque (x y z m om : ℝ) (hm : 0 < m) (hom : 0 < om) :
    deriv (fun t ↦ (-om ^ 2) * m * ((x * cos t + z * sin t) ^ 2 + y ^ 2) / 2) 0 = (-m) * om ^ 2 * z * x := by
  have hder : HasDerivAt (fun t ↦ (-om ^ 2) * m * ((x * cos t + z * sin t) ^ 2 + y ^ 2) / 2) _ 0 :=
    ((((((hasDerivAt_id' _).cos.const_mul x).fun_add ((hasDerivAt_id' _).sin.const_mul z)).fun_pow 2).add_const (y ^ 2)).const_mul ((-om ^ 2) * m)).div_const 2
  rw [hder.deriv]
  simp
  ring

/-- For steady rotation about x, turn the atom by an angle t about z. The derivative of −om²·m·ρ²/2 with respect to t at t = 0, with ρ the distance from the x axis, is −m·om²·x·y, the z component of the torque of the centripetal force. -/
theorem virtual_turn_about_z_gives_centripetal_torque (x y z m om : ℝ) (hm : 0 < m) (hom : 0 < om) :
    deriv (fun t ↦ (-om ^ 2) * m * ((x * sin t + y * cos t) ^ 2 + z ^ 2) / 2) 0 = (-m) * om ^ 2 * x * y := by
  have hder : HasDerivAt (fun t ↦ (-om ^ 2) * m * ((x * sin t + y * cos t) ^ 2 + z ^ 2) / 2) _ 0 :=
    ((((((hasDerivAt_id' _).sin.const_mul x).fun_add ((hasDerivAt_id' _).cos.const_mul y)).fun_pow 2).add_const (z ^ 2)).const_mul ((-om ^ 2) * m)).div_const 2
  rw [hder.deriv]
  simp
  ring

/-- With atom k eliminated by the first-moment conditions, the partial derivative of the product of inertia with respect to xa is ma·(za − zks). -/
theorem product_of_inertia_deriv_xa (xa xb za zb ma mb mk zks : ℝ) (hma : 0 < ma) (hmb : 0 < mb) (hmk : 0 < mk)
    (ezks : zks = (-(ma * za + mb * zb)) / mk) :
    deriv (fun xa ↦ ma * xa * za + mb * xb * zb + (ma * xa + mb * xb) * (ma * za + mb * zb) / mk) xa = ma * (za - zks) := by
  subst ezks
  have hder : HasDerivAt (fun xa ↦ ma * xa * za + mb * xb * zb + (ma * xa + mb * xb) * (ma * za + mb * zb) / mk) _ xa :=
    ((((hasDerivAt_id' _).const_mul ma).mul_const za).add_const (mb * xb * zb)).fun_add (((((hasDerivAt_id' _).const_mul ma).add_const (mb * xb)).mul_const (ma * za + mb * zb)).div_const mk)
  rw [hder.deriv]
  ring

/-- With atom k eliminated by the first-moment conditions, the partial derivative of the product of inertia with respect to za is ma·(xa − xks). -/
theorem product_of_inertia_deriv_za (xa xb za zb ma mb mk xks : ℝ) (hma : 0 < ma) (hmb : 0 < mb) (hmk : 0 < mk)
    (exks : xks = (-(ma * xa + mb * xb)) / mk) :
    deriv (fun za ↦ ma * xa * za + mb * xb * zb + (ma * xa + mb * xb) * (ma * za + mb * zb) / mk) za = ma * (xa - xks) := by
  subst exks
  have hder : HasDerivAt (fun za ↦ ma * xa * za + mb * xb * zb + (ma * xa + mb * xb) * (ma * za + mb * zb) / mk) _ za :=
    (((hasDerivAt_id' _).const_mul (ma * xa)).add_const (mb * xb * zb)).fun_add (((((hasDerivAt_id' _).const_mul ma).add_const (mb * zb)).const_mul (ma * xa + mb * xb)).div_const mk)
  rw [hder.deriv]
  ring

end LocatingAnUnsubstitutedAtomProductOf
